import Mathlib

/-!
# Capacitance change from replacing part of a gate spacer dielectric

A linear dielectric lies between two fixed electrodes. Changing its permittivity ε by δε, with contrast m = δε/ε, changes the capacitance from C to C′. With ⟨·⟩ the average weighted by the original field energy density, C′/C is at least ⟨1/(1+m)⟩⁻¹ = 1/(1+x), where x = −⟨m⟩ + ⟨m²/(1+m)⟩. Lowering the permittivity makes x positive. In the expansion of 1/(1+m), kk and ff are merely positive numbers whose difference stands for m.

In the corner model, a uniform quarter-annulus spacer lies between perpendicular gate and source/drain planes, with no flux through its arcs. Here ff is the fraction of the right angle occupied by a sector along the gate, and kk is that sector's ratio of new to old permittivity. Continuity of the displacement gives C′/C = 1/(1 − ff + ff/kk). This ratio and the bound are taken as given.
-/

open Real

namespace CapacitanceChangeFromReplacingPartOf

/-- For a contrast m written as the difference kk − ff of two positive numbers, with 1 + m ≠ 0, the ratio of old to new permittivity, 1/(1+m), equals 1 − m + m²/(1+m). -/
theorem inverse_permittivity_ratio_expansion (kk ff : ℝ) (hkk : 0 < kk) (hff : 0 < ff) (hne : 1 + (kk - ff) ≠ 0) :
    1 / (1 + (kk - ff)) = 1 - (kk - ff) + (kk - ff) ^ 2 / (1 + (kk - ff)) := by
  field_simp
  ring

/-- For x > 0, the expression 1/(1+x) for the lower bound on C′/C equals the linear part 1 − x plus the remainder x²/(1+x). -/
theorem capacitance_ratio_lower_bound_expansion (x : ℝ) (hx : 0 < x) :
    1 / (1 + x) = 1 - x + x ^ 2 / (1 + x) := by
  field_simp
  ring

/-- For the replaced sector, with C′/C = 1/(1 − ff + ff/kk), the fractional drop 1 − C′/C equals (1 − kk)·ff/(kk + (1 − kk)·ff), provided kk and ff are positive and the denominators are nonzero. -/
theorem sector_fractional_capacitance_drop (kk ff : ℝ) (hkk : 0 < kk) (hff : 0 < ff) (hne : 1 - ff + ff / kk ≠ 0)
    (hne1 : kk + (1 - kk) * ff ≠ 0) :
    1 - 1 / (1 - ff + ff / kk) = (1 - kk) * ff / (kk + (1 - kk) * ff) := by
  grind

end CapacitanceChangeFromReplacingPartOf
